import Mathlib

/-!
# NF₃ destruction in a toroidal plasma source: decay along an arm and temperature dependence of ionization

Trace NF₃ in an atomic carrier gas flows through a ring-shaped plasma, splitting equally into two arms. Assume steady plug flow, conditions uniform along the ring, and electron-impact dissociation without re-formation. Here y is the distance along an arm, flow the total number of particles entering the ring per second (each arm carries flow/2), xin the inlet NF₃ fraction, kk the dissociation rate coefficient, dens the gas number density, and lam the number of electrons per unit length.

The electrons are Maxwellian with temperature T, expressed as an energy. The carrier's ionization rate coefficient is modelled as k₀·exp(−B/T), with B the ionization energy and k₀ a constant. Balancing ionization against loss to the wall fixes this coefficient divided by T, which is k₀ times exp(−B/T)/T. All quantities are positive.
-/

open Real

namespace NfDestructionInAToroidalPlasma

/-- The NF₃ fraction x(y) = xin·exp(−2·kk·dens·lam·y/flow) satisfies the balance along one arm, (flow/2)·dx/dy = −kk·dens·lam·x. -/
theorem exponential_profile_satisfies_nf3_balance (y kk dens lam flow xin : ℝ) (hy : 0 < y) (hkk : 0 < kk) (hdens : 0 < dens)
    (hlam : 0 < lam) (hflow : 0 < flow) (hxin : 0 < xin) :
    flow / 2 * deriv (fun y ↦ xin * exp ((-2) * kk * dens * lam * y / flow)) y = (-kk) * dens * lam * xin * exp ((-2) * kk * dens * lam * y / flow) := by
  have hder : HasDerivAt (fun y ↦ xin * exp ((-2) * kk * dens * lam * y / flow)) _ y :=
    (((hasDerivAt_id' _).const_mul ((-2) * kk * dens * lam)).div_const flow).exp.const_mul xin
  rw [hder.deriv]
  field_simp

/-- The derivative of exp(−B/T)/T with respect to the electron temperature T is (B − T)/T³ · exp(−B/T). -/
theorem deriv_ionization_factor_over_temperature (T B : ℝ) (hT : 0 < T) (hB : 0 < B) :
    deriv (fun T ↦ exp ((-B) / T) / T) T = (B - T) / T ^ 3 * exp ((-B) / T) := by
  have hder : HasDerivAt (fun T ↦ exp ((-B) / T) / T) _ T :=
    ((hasDerivAt_const _ (-B)).fun_div (hasDerivAt_id' _) (by positivity)).exp.fun_div (hasDerivAt_id' _) (by positivity)
  rw [hder.deriv]
  field_simp
  ring

end NfDestructionInAToroidalPlasma
